import Mathlib

/-!
# Casimir eigenvalues and term energies of sulfur 3p⁴

Sulfur 3p⁴ is modelled as four p electrons sharing one radial function, without spin–orbit coupling (ħ = 1): H = e0 + 25f·Σ(i<j) c₂(i)·c₂(j) + t·L². Here e0 is a constant energy, 25f the quadrupole Slater integral, t the coefficient of an effective correction, L the total orbital angular momentum, and c₂ is √(4π/5) times the rank-2 spherical harmonic.

For n electrons in a shell of orbital angular momentum l with total spin S, antisymmetry makes the orbital exchange operator Pᵢⱼ = −(1/2 + 2sᵢ·sⱼ), where sᵢ are the electron spins. The U(2l+1) Casimir is n(2l+1) + 2Σ(i<j) Pᵢⱼ; for l = 1, subtracting n²/3 leaves the SU(3) Casimir C. The term energies are taken as E = e0 + 3f(C − 20/3) + (t − 3f/2)L(L+1), with E(¹S) = e0. The theorems are algebraic steps, with all variables assumed positive.
-/

open Real

namespace CasimirEigenvaluesAndTermEnergiesOf

/-- For S > 0, the pair-counting part n(n−1)/4 and the spin part S(S+1) − 3n/4 of −Σ(i<j) Pᵢⱼ add up to n(n−4)/4 + S(S+1). -/
theorem negative_exchange_sum_simplifies (n S : ℝ) (hn : 0 < n) (hS : 0 < S) :
    n * (n - 1) / 4 + S * (S + 1) - 3 * n / 4 = n * (n - 4) / 4 + S * (S + 1) := by
  ring

/-- For S > 0, inserting the exchange sum −n(n−4)/4 − S(S+1) into the U(2l+1) Casimir gives n(4l+6−n)/2 − 2S(S+1). -/
theorem unitary_casimir_from_exchange_sum (n l S : ℝ) (hn : 0 < n) (hl : 0 < l) (hS : 0 < S) :
    n * (2 * l + 1) + 2 * ((-n) * (n - 4) / 4 - S * (S + 1)) = n * (4 * l + 6 - n) / 2 - 2 * S * (S + 1) := by
  ring

/-- For n = 4, l = 1 and S > 0, subtracting n²/3 from the U(3) Casimir eigenvalue gives C = 20/3 − 2S(S+1). -/
theorem su3_casimir_for_four_p_electrons (S : ℝ) (hS : 0 < S) :
    4 * (4 * 1 + 6 - 4) / 2 - 2 * S * (S + 1) - 4 ^ 2 / 3 = 20 / 3 - 2 * S * (S + 1) := by
  ring

/-- The interval ratio [E(¹S) − E(³P)]/[E(¹D) − E(³P)], written as (15f − 2t)/(6f + 4t), equals 5/2 at t = 0 for every positive f. -/
theorem interval_ratio_is_five_halves_without_correction (f : ℝ) (hf : 0 < f) (hne : 6 * f + 4 * 0 ≠ 0) :
    (15 * f - 2 * 0) / (6 * f + 4 * 0) = 5 / 2 := by
  field_simp
  ring

end CasimirEigenvaluesAndTermEnergiesOf
